import Mathlib

/-!
# Vacancy-Limited Decomposition of Deuterated Silyl on Silicon

On a well-mixed Si(111) surface, SiD₃ decomposes irreversibly in two steps, SiD₃ + * → SiD₂ + D and SiD₂ + * → SiD + D, where * is a vacant site. Each fragment and each D atom holds one site, and no deuterium desorbs. Initially a fraction a of the sites holds SiD₃, a fraction v0 is vacant, and there is no SiD₂, SiD or D.

The variable x is the vacancy time, the integral of the vacant fraction over time. The rate constants of the first and second steps are p and q, with p ≠ q. Ax and Bx are the fractions of sites holding SiD₃ and SiD₂ at x. The vacant fraction is v0 − 2(a − Ax) + Bx.
-/

open Real

namespace VacancyLimitedDecompositionOfDeuteratedSilyl

/-- The exponential SiD₃ coverage satisfies its rate equation in vacancy time: its derivative is −p times the coverage itself. -/
theorem deriv_sid3_coverage (x a p Ax : ℝ) (hx : 0 < x) (ha : 0 < a) (hp : 0 < p) (eAx : Ax = a * exp ((-p) * x)) :
    deriv (fun x ↦ a * exp ((-p) * x)) x = (-p) * Ax := by
  subst eAx
  have hder : HasDerivAt (fun x ↦ a * exp ((-p) * x)) _ x :=
    ((hasDerivAt_id' _).const_mul (-p)).exp.const_mul a
  rw [hder.deriv]
  ring

/-- The derivative of the SiD₂ coverage with respect to vacancy time is the gain p·Ax from SiD₃ minus the loss q·Bx to SiD. -/
theorem deriv_sid2_coverage (x a p q Ax Bx : ℝ) (hx : 0 < x) (ha : 0 < a) (hp : 0 < p) (hq : 0 < q) (hne : q - p ≠ 0)
    (eAx : Ax = a * exp ((-p) * x))
    (eBx : Bx = a * p * (exp ((-p) * x) - exp ((-q) * x)) / (q - p)) :
    deriv (fun x ↦ a * p * (exp ((-p) * x) - exp ((-q) * x)) / (q - p)) x = p * Ax - q * Bx := by
  subst eBx eAx
  have hder : HasDerivAt (fun x ↦ a * p * (exp ((-p) * x) - exp ((-q) * x)) / (q - p)) _ x :=
    ((((hasDerivAt_id' _).const_mul (-p)).exp.fun_sub ((hasDerivAt_id' _).const_mul (-q)).exp).const_mul (a * p)).div_const (q - p)
  rw [hder.deriv]
  field_simp
  ring

/-- The derivative of the vacant fraction with respect to vacancy time is −p·Ax − q·Bx, one vacancy being consumed in each decomposition step. -/
theorem deriv_vacant_fraction (x a p q v0 Ax Bx : ℝ) (hx : 0 < x) (ha : 0 < a) (hp : 0 < p) (hq : 0 < q) (hv0 : 0 < v0)
    (hne : q - p ≠ 0) (eAx : Ax = a * exp ((-p) * x))
    (eBx : Bx = a * p * (exp ((-p) * x) - exp ((-q) * x)) / (q - p)) :
    deriv (fun x ↦ v0 - 2 * a + 2 * (a * exp ((-p) * x)) + a * p * (exp ((-p) * x) - exp ((-q) * x)) / (q - p)) x = (-p) * Ax - q * Bx := by
  subst eBx eAx
  have hder : HasDerivAt (fun x ↦ v0 - 2 * a + 2 * (a * exp ((-p) * x)) + a * p * (exp ((-p) * x) - exp ((-q) * x)) / (q - p)) _ x :=
    (((((hasDerivAt_id' _).const_mul (-p)).exp.const_mul a).const_mul 2).const_add (v0 - 2 * a)).fun_add (((((hasDerivAt_id' _).const_mul (-p)).exp.fun_sub ((hasDerivAt_id' _).const_mul (-q)).exp).const_mul (a * p)).div_const (q - p))
  rw [hder.deriv]
  field_simp
  ring

/-- At vacancy time zero, the expression for the vacant fraction equals the initial value v0. -/
theorem vacant_fraction_at_zero (a p q v0 : ℝ) (ha : 0 < a) (hp : 0 < p) (hq : 0 < q) (hv0 : 0 < v0) (hne : q - p ≠ 0) :
    v0 - 2 * a + 2 * (a * exp ((-p) * 0)) + a * p * (exp ((-p) * 0) - exp ((-q) * 0)) / (q - p) = v0 := by
  norm_num

/-- If the rate constant of the first step is twice that of the second, the vacant fraction reduces to a constant plus a single exponential, v0 − 2a + 2a·exp(−q·x). -/
theorem vacant_fraction_of_first_rate_constant_double (x a q v0 : ℝ) (hx : 0 < x) (ha : 0 < a) (hq : 0 < q) (hv0 : 0 < v0)
    (hne : q - 2 * q ≠ 0) :
    v0 - 2 * a + 2 * (a * exp ((-(2 * q)) * x)) + a * (2 * q) * (exp ((-(2 * q)) * x) - exp ((-q) * x)) / (q - 2 * q) = v0 - 2 * a + 2 * a * exp ((-q) * x) := by
  field_simp
  ring

end VacancyLimitedDecompositionOfDeuteratedSilyl
